import Mathlib

/-!
# Faradaic current in a periodic Tafel pulse train

A uniform electrode with constant capacitance per area C receives current pulses of density iₚ and duration t_on, separated by currentless intervals t_off. The cathodic overpotential η obeys C dη/dt = i − i_F, where i is the total and i_F = i₀ exp(η/b) the faradaic current density (Tafel law, no reverse reaction or concentration change). During a pulse i_F rises logistically from iₛ; during the off-time 1/i_F grows at the rate 1/(bC).

In the first theorem, sb is b, the Tafel slope per factor e; sC is C; sp is iₚ; ss is iₛ; st is the time t since the pulse began; f is i_F(t). In the second, with k = iₚ/(bC), u is k·t_on, w is k·t_off and X is iₚ/iₛ − 1. Thus i_F/iₚ is 1/(1 + X) at the pulse's start and 1/(1 + X exp(−u) + w) after the following off-time.
-/

open Real

namespace FaradaicCurrentInAPeriodicTafel

/-- For positive b, C, iₚ, iₛ and t, and a nonzero denominator, the logistic current density i_F(t) = iₚ/(1 + (iₚ/iₛ − 1) exp(−iₚt/(bC))) satisfies di_F/dt = i_F(iₚ − i_F)/(bC). -/
theorem logistic_faradaic_current_satisfies_rate_equation (sb sC sp ss st f : ℝ) (hsb : 0 < sb) (hsC : 0 < sC) (hsp : 0 < sp) (hss : 0 < ss)
    (hst : 0 < st) (hne : 1 + (sp / ss - 1) * exp ((-sp) * st / (sb * sC)) ≠ 0)
    (ef : f = sp / (1 + (sp / ss - 1) * exp ((-sp) * st / (sb * sC)))) :
    deriv (fun st ↦ sp / (1 + (sp / ss - 1) * exp ((-sp) * st / (sb * sC)))) st = f * (sp - f) / (sb * sC) := by
  subst ef
  have hder : HasDerivAt (fun st ↦ sp / (1 + (sp / ss - 1) * exp ((-sp) * st / (sb * sC)))) _ st :=
    (hasDerivAt_const _ sp).fun_div (((((hasDerivAt_id' _).const_mul (-sp)).div_const (sb * sC)).exp.const_mul (sp / ss - 1)).const_add 1) hne
  rw [hder.deriv]
  grind

/-- If iₚ/iₛ − 1 = k·t_off/(1 − exp(−k·t_on)), with k·t_on and k·t_off positive and the denominators nonzero, then the ratio i_F/iₚ after one pulse and one off-time equals its starting value iₛ/iₚ. -/
theorem faradaic_current_returns_to_start_after_one_period (u w X : ℝ) (hu : 0 < u) (hw : 0 < w) (hne : 1 - exp (-u) ≠ 0)
    (hne1 : 1 + X * exp (-u) + w ≠ 0) (hne2 : 1 + X ≠ 0) (eX : X = w / (1 - exp (-u))) :
    1 / (1 + X * exp (-u) + w) = 1 / (1 + X) := by
  subst eX
  field_simp
  ring

end FaradaicCurrentInAPeriodicTafel
